import Mathlib

/-!
# Finite-layer diffusion impedance: boundary values of the concentration profile and the one-site chain

A planar metal electrode exchanges ions with a stagnant layer of thickness δ, in which they move by diffusion with constant coefficient D. The electrode is at x = 0, and the concentration at x = δ keeps its bulk value. A small perturbation of angular frequency ω has concentration amplitude u(x) and ion flux amplitude J into the solution. The reduced impedance is Du(0)/(δJ).

The symbol xi is x/δ, p stands for iωδ²/D, and sig stands for √p. Physically p and sig are complex; the theorems take them as positive real numbers. In the continuous layer, the reduced profile Du/(δJ) is sinh(sig(1 − xi))/(sig cosh sig). Replacing the layer by one site, holding a slab of thickness δ/2, gives the ion balance (1 + p/2)·Du(0)/(δJ) = 1.
-/

open Real

namespace FiniteLayerDiffusionImpedanceBoundaryValues

/-- For real sig > 0, minus the derivative of the reduced profile with respect to xi equals 1 at xi = 0. This is the flux condition −D du/dx = J at the electrode in reduced form. -/
theorem profile_has_unit_flux_at_electrode (sig : ℝ) (hsig : 0 < sig) :
    -deriv (fun xi ↦ sinh (sig * (1 - xi)) / (sig * cosh sig)) 0 = 1 := by
  have hder : HasDerivAt (fun xi ↦ sinh (sig * (1 - xi)) / (sig * cosh sig)) _ 0 :=
    (((hasDerivAt_id' _).const_sub 1).const_mul sig).sinh.div_const (sig * cosh sig)
  rw [hder.deriv]
  field_simp
  ring

/-- For real sig > 0, adding the reduced profile at xi = 1 to 1 gives 1: the concentration perturbation vanishes at the outer edge of the layer. -/
theorem profile_vanishes_at_outer_edge (sig : ℝ) (hsig : 0 < sig) :
    1 + sinh (sig * (1 - 1)) / (sig * cosh sig) = 1 := by
  norm_num

/-- For real sig > 0, the reduced profile at the electrode, xi = 0, which is the reduced impedance of the continuous layer, equals tanh(sig)/sig. -/
theorem profile_at_electrode_eq_tanh_div (sig : ℝ) (hsig : 0 < sig) :
    sinh (sig * (1 - 0)) / (sig * cosh sig) = tanh sig / sig := by
  simp only [Real.sinh_eq, Real.cosh_eq, Real.tanh_eq_sinh_div_cosh]
  field_simp
  ring

/-- For real p > 0, the reduced impedance 1/(1 + p/2) of the one-site chain equals 2/(p + 2). -/
theorem one_site_impedance_eq_two_div_p_add_two (p : ℝ) (hp : 0 < p) :
    1 / (1 + p / 2) = 2 / (p + 2) := by
  field_simp
  ring

end FiniteLayerDiffusionImpedanceBoundaryValues
